import Mathlib

/-!
# Electrostatic forces of the tuning and drive combs on a proof mass

A proof mass with displacement X along one axis is acted on by a tuning comb and two opposing drive combs. At constant voltage, the electrostatic force of a comb is half the squared voltage times the derivative of its capacitance with respect to X.

The tuning comb is at voltage Vt. Its capacitance is a constant plus the displacement-dependent part ca·X²/2 − cb·X⁴/4, which defines the coefficients ca and cb.

The drive combs have the capacitance gradients +gs and −gs, both independent of X. Their voltages are Vb + vs and Vb − vs, where Vb is the bias voltage and vs is the instantaneous value of the drive voltage. All named quantities are taken as positive.
-/

open Real

namespace ElectrostaticForcesOfTheTuningAnd

/-- The derivative with respect to X of half the squared tuning voltage times the displacement-dependent part of the capacitance is Vt²·(ca·X − cb·X³)/2. This is the force of the tuning comb on the proof mass. -/
theorem tuning_comb_force_from_capacitance (X Vt ca cb : ℝ) (hX : 0 < X) (hVt : 0 < Vt) (hca : 0 < ca) (hcb : 0 < cb) :
    deriv (fun X ↦ Vt ^ 2 * (ca * X ^ 2 / 2 - cb * X ^ 4 / 4) / 2) X = Vt ^ 2 * (ca * X - cb * X ^ 3) / 2 := by
  have hder : HasDerivAt (fun X ↦ Vt ^ 2 * (ca * X ^ 2 / 2 - cb * X ^ 4 / 4) / 2) _ X :=
    ((((((hasDerivAt_id' _).fun_pow 2).const_mul ca).div_const 2).fun_sub ((((hasDerivAt_id' _).fun_pow 4).const_mul cb).div_const 4)).const_mul (Vt ^ 2)).div_const 2
  rw [hder.deriv]
  ring

/-- The forces of the two opposing drive combs add up to the net force 2·gs·Vb·vs. -/
theorem net_drive_force_eq_two_mul_gradient_mul_bias_mul_drive (gs Vb vs : ℝ) (hgs : 0 < gs) (hVb : 0 < Vb) (hvs : 0 < vs) :
    gs / 2 * ((Vb + vs) ^ 2 - (Vb - vs) ^ 2) = 2 * gs * Vb * vs := by
  ring

end ElectrostaticForcesOfTheTuningAnd
